import Mathlib

/-!
# Lifting of the Au(111) surface reconstruction: transition potential and phase coexistence

An Au(111) electrode in sulfate solution has a reconstructed and an unreconstructed 1×1 surface phase, in equilibrium with the bulk metal and the solution. Each phase's charge density is linear in the electrode potential U. The potentials of zero charge are Ur (reconstructed) and U1 (1×1), with dd = Ur − U1 > 0. The surface free energies per area are gr and g1 there, and gamr and gam1 at U. Both phases have the capacitance per area kap, or kapr and kap1 where these may differ. Ust is the transition potential. On a mixed surface without domain-boundary energy, th is the 1×1 area fraction, q the mean charge density, sr and s1 the charge densities of the phases, and Fm the free energy per area. In the derivatives of the transition potential, a, b and gg stand for Ur, U1 and g1 − gr.
-/

open Real

namespace LiftingOfTheAuSurfaceReconstruction

/-- At the potential Ust, the parabolic surface free energies of the reconstructed and 1×1 phases are equal. -/
theorem surface_free_energies_equal_at_transition_potential (U1 dd kap gr g1 Ur Ust : ℝ) (hU1 : 0 < U1) (hdd : 0 < dd) (hkap : 0 < kap)
    (hgr : 0 < gr) (hg1 : 0 < g1) (hne : kap * (Ur - U1) ≠ 0) (eUr : Ur = U1 + dd)
    (eUst : Ust = (Ur + U1) / 2 + (g1 - gr) / (kap * (Ur - U1))) :
    gr - kap * (Ust - (U1 + dd)) ^ 2 / 2 = g1 - kap * (Ust - U1) ^ 2 / 2 := by
  subst eUst eUr
  grind

/-- For equal capacitances, the surface free energy of the 1×1 phase minus that of the reconstructed phase is −kap·dd·(U − Ust). -/
theorem free_energy_difference_linear_in_potential (U U1 dd kap gr g1 Ur Ust gam1 gamr : ℝ) (hU : 0 < U) (hU1 : 0 < U1) (hdd : 0 < dd)
    (hkap : 0 < kap) (hgr : 0 < gr) (hg1 : 0 < g1) (hne : kap * (Ur - U1) ≠ 0)
    (eUr : Ur = U1 + dd) (eUst : Ust = (Ur + U1) / 2 + (g1 - gr) / (kap * (Ur - U1)))
    (egam1 : gam1 = g1 - kap * (U - U1) ^ 2 / 2) (egamr : gamr = gr - kap * (U - Ur) ^ 2 / 2) :
    gam1 - gamr = (-kap) * dd * (U - Ust) := by
  subst egamr egam1 eUst eUr
  grind

/-- For equal capacitances, the surface free energy of the reconstructed phase minus that of the 1×1 phase has the derivative kap·dd with respect to the electrode potential. -/
theorem free_energy_difference_slope_equal_capacitances (U U1 dd kap gr g1 : ℝ) (hU : 0 < U) (hU1 : 0 < U1) (hdd : 0 < dd) (hkap : 0 < kap)
    (hgr : 0 < gr) (hg1 : 0 < g1) :
    deriv (fun U ↦ gr - kap * (U - (U1 + dd)) ^ 2 / 2 - (g1 - kap * (U - U1) ^ 2 / 2)) U = kap * dd := by
  have hder : HasDerivAt (fun U ↦ gr - kap * (U - (U1 + dd)) ^ 2 / 2 - (g1 - kap * (U - U1) ^ 2 / 2)) _ U :=
    ((((((hasDerivAt_id' _).sub_const (U1 + dd)).fun_pow 2).const_mul kap).div_const 2).const_sub gr).fun_sub ((((((hasDerivAt_id' _).sub_const U1).fun_pow 2).const_mul kap).div_const 2).const_sub g1)
  rw [hder.deriv]
  ring

/-- With the charge densities sr = q − th·kap·dd and s1 = q + (1 − th)·kap·dd, the area-weighted sum of each phase's potential of zero charge times its charge density is q·Ur − q·th·dd − th·(1 − th)·kap·dd². -/
theorem linear_charging_terms_of_mixed_surface (U1 dd kap q th Ur s1 sr : ℝ) (hU1 : 0 < U1) (hdd : 0 < dd) (hkap : 0 < kap) (hq : 0 < q)
    (hth : 0 < th) (eUr : Ur = U1 + dd) (es1 : s1 = q + (1 - th) * kap * dd)
    (esr : sr = q - th * kap * dd) :
    (1 - th) * Ur * sr + th * U1 * s1 = q * Ur - q * th * dd - th * (1 - th) * kap * dd ^ 2 := by
  subst esr es1 eUr
  ring

/-- For the same charge densities, the area-weighted mean of the squared charge density is q² + th·(1 − th)·kap²·dd². -/
theorem mean_square_charge_of_mixed_surface (dd kap q th s1 sr : ℝ) (hdd : 0 < dd) (hkap : 0 < kap) (hq : 0 < q) (hth : 0 < th)
    (es1 : s1 = q + (1 - th) * kap * dd) (esr : sr = q - th * kap * dd) :
    (1 - th) * sr ^ 2 + th * s1 ^ 2 = q ^ 2 + th * (1 - th) * kap ^ 2 * dd ^ 2 := by
  subst esr es1
  ring

/-- Inserting these charge densities into the area-weighted free energies of the two phases gives the free energy of the mixed surface in terms of the 1×1 area fraction and the mean charge density. -/
theorem mixed_surface_free_energy_from_area_fraction_and_charge (U1 dd kap gr g1 q th Ur s1 sr Fm : ℝ) (hU1 : 0 < U1) (hdd : 0 < dd) (hkap : 0 < kap)
    (hgr : 0 < gr) (hg1 : 0 < g1) (hq : 0 < q) (hth : 0 < th) (eUr : Ur = U1 + dd)
    (es1 : s1 = q + (1 - th) * kap * dd) (esr : sr = q - th * kap * dd)
    (eFm : Fm = (1 - th) * (gr + Ur * sr + sr ^ 2 / (2 * kap)) + th * (g1 + U1 * s1 + s1 ^ 2 / (2 * kap))) :
    Fm = gr + th * (g1 - gr) + q * Ur - q * th * dd + q ^ 2 / (2 * kap) - th * (1 - th) * kap * dd ^ 2 / 2 := by
  subst eFm esr es1 eUr
  field_simp
  ring

/-- At the mean charge density (g1 − gr)/dd − kap·dd/2, the formula 1/2 + (q·dd − (g1 − gr))/(kap·dd²) for the 1×1 area fraction gives zero, stated here as one plus the fraction being one. -/
theorem area_fraction_zero_at_lower_coexistence_charge (dd kap gr g1 : ℝ) (hdd : 0 < dd) (hkap : 0 < kap) (hgr : 0 < gr) (hg1 : 0 < g1) :
    1 + (1 / 2 + (((g1 - gr) / dd - kap * dd / 2) * dd - (g1 - gr)) / (kap * dd ^ 2)) = 1 := by
  field_simp
  ring

/-- At the mean charge density (g1 − gr)/dd + kap·dd/2, the formula 1/2 + (q·dd − (g1 − gr))/(kap·dd²) for the 1×1 area fraction gives one. -/
theorem area_fraction_one_at_upper_coexistence_charge (dd kap gr g1 : ℝ) (hdd : 0 < dd) (hkap : 0 < kap) (hgr : 0 < gr) (hg1 : 0 < g1) :
    1 / 2 + (((g1 - gr) / dd + kap * dd / 2) * dd - (g1 - gr)) / (kap * dd ^ 2) = 1 := by
  field_simp
  ring

/-- The derivative of the transition potential with respect to the reconstructed phase's potential of zero charge, a, is 1/2 − gg/(kap·(a − b)²), with b, kap and gg held fixed. -/
theorem transition_potential_deriv_reconstructed_zero_charge_potential (kap a b gg : ℝ) (hkap : 0 < kap) (ha : 0 < a) (hb : 0 < b) (hgg : 0 < gg)
    (hne : kap * (a - b) ≠ 0) (hne1 : kap * (a - b) ^ 2 ≠ 0) :
    deriv (fun a ↦ (a + b) / 2 + gg / (kap * (a - b))) a = 1 / 2 - gg / (kap * (a - b) ^ 2) := by
  have hder : HasDerivAt (fun a ↦ (a + b) / 2 + gg / (kap * (a - b))) _ a :=
    (((hasDerivAt_id' _).add_const b).div_const 2).fun_add ((hasDerivAt_const _ gg).fun_div (((hasDerivAt_id' _).sub_const b).const_mul kap) hne)
  rw [hder.deriv]
  field_simp
  ring

/-- The derivative of the transition potential with respect to the 1×1 phase's potential of zero charge, b, is 1/2 + gg/(kap·(a − b)²), with a, kap and gg held fixed. -/
theorem transition_potential_deriv_unreconstructed_zero_charge_potential (kap a b gg : ℝ) (hkap : 0 < kap) (ha : 0 < a) (hb : 0 < b) (hgg : 0 < gg)
    (hne : kap * (a - b) ≠ 0) (hne1 : kap * (a - b) ^ 2 ≠ 0) :
    deriv (fun b ↦ (a + b) / 2 + gg / (kap * (a - b))) b = 1 / 2 + gg / (kap * (a - b) ^ 2) := by
  have hder : HasDerivAt (fun b ↦ (a + b) / 2 + gg / (kap * (a - b))) _ b :=
    (((hasDerivAt_id' _).const_add a).div_const 2).fun_add ((hasDerivAt_const _ gg).fun_div (((hasDerivAt_id' _).const_sub a).const_mul kap) hne)
  rw [hder.deriv]
  field_simp
  ring

/-- When each phase has its own capacitance, the surface free energy of the reconstructed phase minus that of the 1×1 phase has the derivative kap1·(U − U1) − kapr·(U − Ur) with respect to the electrode potential. -/
theorem free_energy_difference_slope_separate_capacitances (U U1 dd gr g1 kapr kap1 Ur : ℝ) (hU : 0 < U) (hU1 : 0 < U1) (hdd : 0 < dd)
    (hgr : 0 < gr) (hg1 : 0 < g1) (hkapr : 0 < kapr) (hkap1 : 0 < kap1) (eUr : Ur = U1 + dd) :
    deriv (fun U ↦ gr - kapr * (U - (U1 + dd)) ^ 2 / 2 - (g1 - kap1 * (U - U1) ^ 2 / 2)) U = kap1 * (U - U1) - kapr * (U - Ur) := by
  subst eUr
  have hder : HasDerivAt (fun U ↦ gr - kapr * (U - (U1 + dd)) ^ 2 / 2 - (g1 - kap1 * (U - U1) ^ 2 / 2)) _ U :=
    ((((((hasDerivAt_id' _).sub_const (U1 + dd)).fun_pow 2).const_mul kapr).div_const 2).const_sub gr).fun_sub ((((((hasDerivAt_id' _).sub_const U1).fun_pow 2).const_mul kap1).div_const 2).const_sub g1)
  rw [hder.deriv]
  ring

end LiftingOfTheAuSurfaceReconstruction
